# Replacing the occupied block of the orbital response by −Sˣ/2 leaves the density derivative unchanged

When a nucleus moves, the Gaussian functions centred on it move too, so in general the overlap and Fock matrices both change, and the orbital coefficients must then follow to remain orthonormal solutions of the Roothaan equations. How much of that orbital change does the occupied density actually see?

```lean
import Mathlib

open Matrix

namespace OrbitalResponse

noncomputable section

variable {n : Type*} [Fintype n] [DecidableEq n]

/-- The matrix function `A` has the entrywise derivative `A'` at the parameter value `t`. -/
def HasMatDeriv {n : Type*} (A : ℝ → Matrix n n ℝ) (A' : Matrix n n ℝ) (t : ℝ) : Prop :=
  ∀ i j, HasDerivAt (fun s => A s i j) (A' i j) t

/-- The matrix `M` over basis functions, transformed to the orbitals `C`. -/
def toMO (C M : Matrix n n ℝ) : Matrix n n ℝ := Cᵀ * M * C

/-- At every parameter value the orbitals solve the Roothaan equations `FC = SCe`
and are orthonormal in the overlap metric. -/
structure IsRoothaanPath (F S C : ℝ → Matrix n n ℝ) (e : ℝ → n → ℝ) : Prop where
  roothaan : ∀ s, F s * C s = S s * C s * diagonal (e s)
  orthonormal : ∀ s, (C s)ᵀ * S s * C s = 1

/-- The diagonal matrix of occupation numbers: one on the set `o`, zero elsewhere. -/
def occ (o : Finset n) : Matrix n n ℝ := diagonal fun i => if i ∈ o then 1 else 0

/-- The density matrix of the occupied orbitals `o`. -/
def density (o : Finset n) (C : Matrix n n ℝ) : Matrix n n ℝ := C * occ o * Cᵀ

/-- The first-order change of the density when the orbitals change by `C * U`. -/
def densityResponse (o : Finset n) (C U : Matrix n n ℝ) : Matrix n n ℝ :=
  C * (U * occ o + occ o * Uᵀ) * Cᵀ

/-- The matrix `U` with its occupied-occupied block replaced by `-Sx / 2`. -/
def replaceOcc (o : Finset n) (Sx U : Matrix n n ℝ) : Matrix n n ℝ :=
  Matrix.of fun p q => if p ∈ o ∧ q ∈ o then -Sx p q / 2 else U p q

/-- The density response in the orbital basis, written with orbital energies and the
transformed derivatives of the Fock and overlap matrices. -/
def explicitResponse (o : Finset n) (e : n → ℝ) (Fx Sx : Matrix n n ℝ) : Matrix n n ℝ :=
  Matrix.of fun p q =>
    if p ∈ o then
      if q ∈ o then -Sx p q else (Fx q p - e p * Sx q p) / (e p - e q)
    else
      if q ∈ o then (Fx p q - e q * Sx p q) / (e q - e p) else 0

variable {F S C : ℝ → Matrix n n ℝ} {e : ℝ → n → ℝ} {F' S' U : Matrix n n ℝ} {t : ℝ}

omit [DecidableEq n] in
/-- The product rule for matrix functions. -/
theorem HasMatDeriv.mul {A B : ℝ → Matrix n n ℝ} {A' B' : Matrix n n ℝ}
    (hA : HasMatDeriv A A' t) (hB : HasMatDeriv B B' t) :
    HasMatDeriv (fun s => A s * B s) (A' * B t + A t * B') t := by
  intro i j
  have h : HasDerivAt (fun s => ∑ k, A s i k * B s k j)
      (∑ k, (A' i k * B t k j + A t i k * B' k j)) t :=
    HasDerivAt.fun_sum fun k _ => (hA i k).fun_mul (hB k j)
  simpa only [Matrix.mul_apply, Matrix.add_apply, Finset.sum_add_distrib] using h

/-- For orthonormal orbitals, any orbital derivative `C'` is `C * U` for exactly one
matrix `U`, namely `Cᵀ S C'`. -/
theorem response_matrix_iff {C₀ S₀ C' V : Matrix n n ℝ} (h : C₀ᵀ * S₀ * C₀ = 1) :
    C' = C₀ * V ↔ V = C₀ᵀ * S₀ * C' := by
  constructor
  · rintro rfl
    rw [← Matrix.mul_assoc, h, Matrix.one_mul]
  · rintro rfl
    -- a left inverse of a square matrix is also a right inverse
    have h' : C₀ * (C₀ᵀ * S₀) = 1 := mul_eq_one_comm.mp h
    rw [← Matrix.mul_assoc, h', Matrix.one_mul]

omit [DecidableEq n] in
/-- The derivative of a matrix in the moving orbital basis: the transformed derivative
plus two terms from the change of the orbitals. -/
theorem toMO_hasMatDeriv {M : ℝ → Matrix n n ℝ} {M' : Matrix n n ℝ}
    (hM : HasMatDeriv M M' t) (hC : HasMatDeriv C (C t * U) t) :
    HasMatDeriv (fun s => toMO (C s) (M s))
      (Uᵀ * toMO (C t) (M t) + toMO (C t) M' + toMO (C t) (M t) * U) t := by
  have hT : HasMatDeriv (fun s => (C s)ᵀ) (C t * U)ᵀ t := fun i j => hC j i
  have h := (hT.mul hM).mul hC
  have key : Uᵀ * toMO (C t) (M t) + toMO (C t) M' + toMO (C t) (M t) * U
      = ((C t * U)ᵀ * M t + (C t)ᵀ * M') * C t + (C t)ᵀ * M t * (C t * U) := by
    rw [Matrix.transpose_mul]
    unfold toMO
    noncomm_ring
  rw [key]
  exact h

/-- Orthonormality to first order: `U + Uᵀ + Sˣ = 0`. -/
theorem orthonormality_response (hP : IsRoothaanPath F S C e)
    (hS : HasMatDeriv S S' t) (hC : HasMatDeriv C (C t * U) t) :
    U + Uᵀ + toMO (C t) S' = 0 := by
  have ho : ∀ s, toMO (C s) (S s) = 1 := hP.orthonormal
  have h := toMO_hasMatDeriv hS hC
  simp only [ho, mul_one, one_mul] at h
  ext p q
  -- the overlap of the orbitals is constant along the path
  have h0 := (h p q).unique (hasDerivAt_const t ((1 : Matrix n n ℝ) p q))
  simp only [Matrix.add_apply, Matrix.zero_apply] at h0 ⊢
  linarith

/-- The first-order response equation for two different orbitals:
`(e_q - e_p) U_pq = Fˣ_pq - e_q Sˣ_pq`. -/
theorem orbital_response (hP : IsRoothaanPath F S C e) (hF : HasMatDeriv F F' t)
    (hS : HasMatDeriv S S' t) (hC : HasMatDeriv C (C t * U) t) {p q : n} (hpq : p ≠ q) :
    (e t q - e t p) * U p q = toMO (C t) F' p q - e t q * toMO (C t) S' p q := by
  have hd : ∀ s, toMO (C s) (F s) = diagonal (e s) := by
    intro s
    unfold toMO
    rw [Matrix.mul_assoc, hP.roothaan, ← Matrix.mul_assoc, ← Matrix.mul_assoc,
      hP.orthonormal, Matrix.one_mul]
  have h := toMO_hasMatDeriv hF hC
  simp only [hd] at h
  -- off-diagonal elements of the Fock matrix in the orbital basis vanish along the path
  have h1 := h p q
  simp only [Matrix.diagonal_apply_ne _ hpq] at h1
  have h2 := h1.unique (hasDerivAt_const t (0 : ℝ))
  have h3 := congrFun (congrFun (orthonormality_response hP hS hC) p) q
  simp only [Matrix.add_apply, Matrix.mul_diagonal, Matrix.diagonal_mul,
    Matrix.transpose_apply, Matrix.zero_apply] at h2 h3
  linear_combination e t q * h3 - h2

/-- The occupied density has the derivative `densityResponse o C U`. -/
theorem density_hasMatDeriv (o : Finset n) (hC : HasMatDeriv C (C t * U) t) :
    HasMatDeriv (fun s => density o (C s)) (densityResponse o (C t) U) t := by
  have hT : HasMatDeriv (fun s => (C s)ᵀ) (C t * U)ᵀ t := fun i j => hC j i
  have hD : HasMatDeriv (fun _ => occ o) 0 t := fun i j => hasDerivAt_const t (occ o i j)
  have h := (hC.mul hD).mul hT
  have key : densityResponse o (C t) U
      = (C t * U * occ o + C t * 0) * (C t)ᵀ + C t * occ o * (C t * U)ᵀ := by
    rw [Matrix.transpose_mul]
    unfold densityResponse
    noncomm_ring
  rw [key]
  exact h

/-- Replacing the occupied block of `U` by `-Sˣ / 2` leaves the derivative of the
occupied density unchanged. -/
theorem densityResponse_replaceOcc (o : Finset n) (hP : IsRoothaanPath F S C e)
    (hS : HasMatDeriv S S' t) (hC : HasMatDeriv C (C t * U) t) :
    densityResponse o (C t) (replaceOcc o (toMO (C t) S') U)
      = densityResponse o (C t) U := by
  have hU := orthonormality_response hP hS hC
  unfold densityResponse
  congr 2
  ext p q
  have h1 := congrFun (congrFun hU p) q
  have h2 := congrFun (congrFun hU q) p
  simp only [occ, replaceOcc, Matrix.add_apply, Matrix.mul_diagonal, Matrix.diagonal_mul,
    Matrix.transpose_apply, Matrix.zero_apply, Matrix.of_apply] at h1 h2 ⊢
  -- only the symmetric part of the occupied block enters
  by_cases hp : p ∈ o <;> by_cases hq : q ∈ o <;>
    simp only [hp, hq, and_self, and_true, and_false, if_true, if_false]
  linarith

/-- If no occupied orbital is degenerate with a virtual one, the derivative of the occupied
density is given by `explicitResponse`, transformed back to the basis functions. -/
theorem density_deriv_explicit (o : Finset n) (hP : IsRoothaanPath F S C e)
    (hF : HasMatDeriv F F' t) (hS : HasMatDeriv S S' t) (hC : HasMatDeriv C (C t * U) t)
    (gap : ∀ i ∈ o, ∀ a ∉ o, e t i ≠ e t a) :
    HasMatDeriv (fun s => density o (C s))
      (C t * explicitResponse o (e t) (toMO (C t) F') (toMO (C t) S') * (C t)ᵀ) t := by
  have key : explicitResponse o (e t) (toMO (C t) F') (toMO (C t) S')
      = U * occ o + occ o * Uᵀ := by
    ext p q
    have h1 := congrFun (congrFun (orthonormality_response hP hS hC) p) q
    simp only [occ, explicitResponse, Matrix.add_apply, Matrix.mul_diagonal,
      Matrix.diagonal_mul, Matrix.transpose_apply, Matrix.zero_apply,
      Matrix.of_apply] at h1 ⊢
    by_cases hp : p ∈ o <;> by_cases hq : q ∈ o <;>
      simp only [hp, hq, if_true, if_false, mul_one, one_mul, mul_zero, zero_mul,
        add_zero, zero_add]
    · linarith
    · -- occupied-virtual elements follow from the response equation
      have g := orbital_response hP hF hS hC (fun h : q = p => hq (h ▸ hp))
      rw [div_eq_iff (sub_ne_zero.mpr (gap p hp q hq))]
      linear_combination -g
    · have g := orbital_response hP hF hS hC (fun h : p = q => hp (h ▸ hq))
      rw [div_eq_iff (sub_ne_zero.mpr (gap q hq p hp))]
      linear_combination -g
  rw [key]
  exact density_hasMatDeriv o hC

/-- A two-orbital path with a parameter-dependent overlap satisfies the Roothaan equations
and orthonormality, and its matrices have the stated derivatives. -/
theorem isRoothaanPath_witness (t : ℝ) :
    IsRoothaanPath (fun s => !![-1, -s; -s, 1 - s ^ 2]) (fun s => !![1, s; s, 1 + s ^ 2])
      (fun s => !![1, -s; 0, 1]) (fun _ => ![-1, 1]) ∧
    HasMatDeriv (fun s => !![-1, -s; -s, 1 - s ^ 2]) !![0, -1; -1, -(2 * t)] t ∧
    HasMatDeriv (fun s => !![1, s; s, 1 + s ^ 2]) !![0, 1; 1, 2 * t] t ∧
    HasMatDeriv (fun s => !![1, -s; 0, 1]) (!![1, -t; 0, 1] * !![0, -1; 0, 0]) t := by
  have two : ∀ (a b c d : ℝ → ℝ) (a' b' c' d' : ℝ), HasDerivAt a a' t → HasDerivAt b b' t →
      HasDerivAt c c' t → HasDerivAt d d' t →
      HasMatDeriv (fun s => !![a s, b s; c s, d s]) !![a', b'; c', d'] t := by
    intro a b c d a' b' c' d' ha hb hc hd i j
    fin_cases i <;> fin_cases j
    exacts [ha, hb, hc, hd]
  have hid : HasDerivAt (fun s : ℝ => s) 1 t := hasDerivAt_id' t
  have hneg : HasDerivAt (fun s : ℝ => -s) (-1) t := hid.fun_neg
  have hadd : HasDerivAt (fun s : ℝ => 1 + s ^ 2) (2 * t) t :=
    ((hasDerivAt_pow 2 t).const_add 1).congr_deriv (by norm_num)
  have hsub : HasDerivAt (fun s : ℝ => 1 - s ^ 2) (-(2 * t)) t :=
    ((hasDerivAt_pow 2 t).const_sub 1).congr_deriv (by norm_num)
  have hCU : (!![1, -t; 0, 1] * !![0, -1; 0, 0] : Matrix (Fin 2) (Fin 2) ℝ)
      = !![0, -1; 0, 0] := by
    ext i j
    fin_cases i <;> fin_cases j <;> simp [Matrix.mul_apply, Fin.sum_univ_succ]
  refine ⟨⟨fun s => ?_, fun s => ?_⟩, ?_, ?_, ?_⟩
  · ext i j
    fin_cases i <;> fin_cases j <;>
      simp [Matrix.mul_apply, Fin.sum_univ_succ, Matrix.diagonal_apply]
    ring
  · ext i j
    fin_cases i <;> fin_cases j <;> simp [Matrix.mul_apply, Fin.sum_univ_succ]
    ring
  · exact two _ _ _ _ _ _ _ _ (hasDerivAt_const t (-1 : ℝ)) hneg hneg hsub
  · exact two _ _ _ _ _ _ _ _ (hasDerivAt_const t (1 : ℝ)) hid hid hadd
  · rw [hCU]
    exact two _ _ _ _ _ _ _ _ (hasDerivAt_const t (1 : ℝ)) hneg
      (hasDerivAt_const t (0 : ℝ)) (hasDerivAt_const t (1 : ℝ))

end

end OrbitalResponse
```

```lean
#print axioms OrbitalResponse.response_matrix_iff
#print axioms OrbitalResponse.densityResponse_replaceOcc
#print axioms OrbitalResponse.density_deriv_explicit
```

```
'OrbitalResponse.response_matrix_iff' depends on axioms: [propext, Classical.choice, Quot.sound]
'OrbitalResponse.densityResponse_replaceOcc' depends on axioms: [propext, Classical.choice, Quot.sound]
'OrbitalResponse.density_deriv_explicit' depends on axioms: [propext, Classical.choice, Quot.sound]
```

## The path of orbitals

Let $s$ be a real parameter, for instance one nuclear coordinate. At each $s$ there are real square matrices $F$ (Fock), $S$ (overlap) and $C$ (orbital coefficients, one orbital per column), and orbital energies $e_p$ forming a diagonal matrix $e$, with

$$FC = SCe, \qquad C^TSC = 1 .$$

These two conditions, required at every $s$, are the structure `IsRoothaanPath`. Derivatives are taken at one point $t$, entry by entry, and denoted by a prime; this is `HasMatDeriv`. For a matrix $M$ over basis functions, `toMO C M` is $C^TMC$. Applied to a derivative it gives $M^x = C^TM'C$, the derivative transformed with the orbitals held fixed.

The orbital derivative is written $C' = CU$, which appears in Lean as `HasMatDeriv C (C t * U) t`. This form costs no generality. Since $C$ is square, $C^TSC=1$ makes $C^TS$ its two-sided inverse, so $C'=CU$ holds exactly when $U=C^TSC'$. That is `response_matrix_iff`.

Differentiability of the orbitals is assumed, not derived. It is a real condition where levels cross, because eigenvectors need not then follow a smooth path. Symmetry of $F$ and $S$ needs no separate hypothesis: $S=(C^{-1})^TC^{-1}$ and $F=(C^{-1})^TeC^{-1}$ are symmetric by form. The energies are not assumed differentiable either.

## Orthonormality and the response equation

For a differentiable $M$, the product rule gives

$$\begin{aligned}
(C^TMC)' &= (CU)^TMC + C^TM'C + C^TMCU\\
&= U^T(C^TMC) + M^x + (C^TMC)U .
\end{aligned}$$

In the file, `HasMatDeriv.mul` supplies the product rule and `toMO_hasMatDeriv` this formula.

Take $M=S$. Then $C^TSC=1$ at every $s$, so the left side is zero and

$$U+U^T+S^x=0 .$$

The proof of `orthonormality_response` does the same: it uses uniqueness of the derivative to equate the formula with the derivative of a constant. In particular $U_{pp}=-S^x_{pp}/2$, and $S^x$ is symmetric.

Now take $M=F$. Multiplying the Roothaan equation by $C^T$ gives $C^TFC=C^TSCe=e$. For $p\ne q$ the $pq$ element vanishes along the whole path, and so does its derivative:

$$U_{qp}e_q + F^x_{pq} + e_pU_{pq}=0 .$$

Orthonormality gives $U_{qp}=-U_{pq}-S^x_{pq}$. Substituting,

$$(e_q-e_p)U_{pq}=F^x_{pq}-e_qS^x_{pq}.$$

This is `orbital_response`; its last line, `linear_combination e t q * h3 - h2`, is this substitution. Only off-diagonal elements are used, which is why no derivative of $e$ appears.

If $e_p=e_q$, the equation no longer determines $U_{pq}$, and if the two energies are merely close, $U_{pq}$ can be very large. Whether that matters depends on which orbitals $p$ and $q$ are.

## What the density sees

Let $o$ be the set of occupied orbitals and $D$ the diagonal matrix with one on $o$ and zero elsewhere (`occ o`). The density is $P=CDC^T$, with one electron per occupied orbital; a closed-shell total density carries an additional factor of two. As $D$ is constant,

$$P' = CUDC^T + CD(CU)^T = C\,(UD+DU^T)\,C^T .$$

The right side is `densityResponse`, and `density_hasMatDeriv` proves that it is the derivative. The bracket has elements

$$(UD+DU^T)_{pq}=
\begin{cases}
U_{pq}+U_{qp} & p,q\in o\\
U_{qp} & p\in o,\ q\notin o\\
U_{pq} & p\notin o,\ q\in o\\
0 & p,q\notin o .
\end{cases}$$

The occupied block of $U$ enters only through $U_{pq}+U_{qp}$, which orthonormality fixes at $-S^x_{pq}$. Replacing that block by $-S^x/2$ gives

$$-\tfrac12S^x_{pq}-\tfrac12S^x_{qp}=-S^x_{pq},$$

the same value, while the other blocks are untouched. Hence $P'$ is unchanged, as `densityResponse_replaceOcc` states. Its proof reduces the claim to the bracket with `congr 2`, then splits into the four cases above; only the occupied-occupied case needs an argument, and `linarith` closes it from the orthonormality condition at $pq$ and at $qp$.

The replaced matrix still meets the first-order orthonormality condition, but in general it no longer satisfies the response equation within the occupied block. It describes orbitals that are mixed among themselves while spanning the same occupied space to first order.

## The density derivative across a gap

Suppose that no occupied energy equals a virtual one at $t$, the hypothesis `gap`. Physically, the occupied space is then separated from the virtual space, while degeneracies inside either set remain allowed. The response equation can be divided for $p\notin o$, $q\in o$:

$$U_{pq}=\frac{F^x_{pq}-e_qS^x_{pq}}{e_q-e_p}.$$

Inserting this into the table, with $p$ and $q$ exchanged for the opposite block, gives `explicitResponse`. The theorem `density_deriv_explicit` states that $P'$ is this matrix transformed back by $C$ and $C^T$. No energy difference within the occupied or the virtual set appears in it.

The matrix $F'$ here is the total derivative of the Fock matrix. In Hartree–Fock theory it contains the change of the density itself, so the formula is then an equation to be solved self-consistently. The theorems treat $F$ as a given matrix function and impose no such dependence.

Finally, `isRoothaanPath_witness` exhibits a two-orbital path with energies $-1$ and $1$ and the changing overlap

$$S=\begin{pmatrix}1&s\\ s&1+s^2\end{pmatrix},\qquad U=\begin{pmatrix}0&-1\\0&0\end{pmatrix},$$

which satisfies the hypotheses at every $t$. There $S^x_{12}=1$ and $F^x_{12}=-1$, and the response equation for the pair $12$ reads $2\cdot(-1)=-1-1$.

## In a coupled-perturbed calculation

A coupled-perturbed Hartree–Fock program can set the occupied block to $-S^x/2$ from the start, since the overlap derivatives are known before any equation is solved. Its contribution to $F'$ goes to the right-hand side, and the virtual-occupied elements remain as unknowns. Near-degenerate occupied orbitals then introduce no small denominators. For the finite, real, integer-occupation model treated here, this is a choice of orbital representation and not an approximation to $P'$.

The same block produces the overlap term in analytic Hartree–Fock gradients. The derivative of the Hartree–Fock energy with respect to the density matrix is the Fock matrix, so $P'$ enters the energy gradient only through $\operatorname{Tr}(FP')$, with a factor of two for closed shells. Because $C^TFC=e$, only diagonal occupied elements survive in the trace

$$\operatorname{Tr}(FP')=2\sum_{i\in o}e_iU_{ii}=-\sum_{i\in o}e_iS^x_{ii},$$

which codes evaluate by contracting $S'$ with an energy-weighted density matrix, so a Hartree–Fock gradient needs no solution of the response equations.
